import Mathlib

/-!
# Algebraic steps in the second-order Stark shift of a hydrogenic atom and its circular state

A hydrogenic atom (one spinless, nonrelativistic electron and a fixed point core) is in a uniform static electric field. In parabolic coordinates the Schrödinger equation separates into two equations −(xu′)′ + [x/4 + m²/(4x) ± gx²]u = λu, with x a scaled coordinate and g proportional to the field. Here m is the absolute value of the magnetic quantum number, k is either parabolic quantum number n₁ or n₂, and q = 2k+m+1. The principal quantum number is n = n₁+n₂+m+1, and K = n₁−n₂, so q = n±K in the two equations. S abbreviates 17n²+51K²−9m²+19.

Two results of perturbation theory are taken as given. With b(k) = k(k+m), the g² coefficient of λ is B = 4(q−1)²b(k) − 4(q+1)²b(k+1) + ½[b(k)b(k−1) − b(k+1)b(k+2)]. The second-order energy shift is proportional to n⁴ times the bracket 17n²−3K²−9m²+19. The theorems treat all variables as real numbers.
-/

open Real

namespace AlgebraicStepsInTheSecondOrder

/-- For k > 0, m > 0 and q = 2k + m + 1, the expression for the second-order coefficient B equals −(q/2)(17q² − 9m² + 19). -/
theorem second_order_coefficient_closed_form (k m q : ℝ) (hk : 0 < k) (hm : 0 < m) (eq : q = 2 * k + m + 1) :
    4 * (q - 1) ^ 2 * k * (k + m) - 4 * (q + 1) ^ 2 * (k + 1) * (k + 1 + m) + (k * (k + m) * (k - 1) * (k - 1 + m) - (k + 1) * (k + 1 + m) * (k + 2) * (k + 2 + m)) / 2 = (-q) / 2 * (17 * q ^ 2 - 9 * m ^ 2 + 19) := by
  subst eq
  ring

/-- For positive n, m and K, the second-order coefficients −(q/2)(17q² − 9m² + 19) of the two separated equations, at q = n + K and q = n − K, add up to −nS. -/
theorem sum_of_second_order_coefficients (m n K S : ℝ) (hm : 0 < m) (hn : 0 < n) (hK : 0 < K)
    (eS : S = 17 * n ^ 2 + 51 * K ^ 2 - 9 * m ^ 2 + 19) :
    (-(n + K)) / 2 * (17 * (n + K) ^ 2 - 9 * m ^ 2 + 19) - (n - K) / 2 * (17 * (n - K) ^ 2 - 9 * m ^ 2 + 19) = (-n) * S := by
  subst eS
  ring

/-- For n > 0 and the circular-state values K = 0 and m = n − 1, the bracket of the second-order shift, 17n² − 9(n − 1)² + 19, equals 2(n + 1)(4n + 5). -/
theorem circular_state_bracket_factorization (n : ℝ) (hn : 0 < n) :
    17 * n ^ 2 - 9 * (n - 1) ^ 2 + 19 = 2 * (n + 1) * (4 * n + 5) := by
  ring

end AlgebraicStepsInTheSecondOrder
